import Mathlib

/-!
# Nickel plating kinetics from Wagner numbers: slopes, boundary conditions and sensitivities

Nickel is plated on a panel at y = 0 between insulating walls at x = 0 and x = L. With X = x/L, Y = y/L and Wagner number w = κb/L (conductivity κ, polarization resistance b = dη/dj), a current-density perturbation δ·cos(πX) changes the solution potential, to first order, by (δL/κ)·f, where f = cos(πX)·(w·cosh(πY) + sinh(πY)/π).

Butler–Volmer kinetics is assumed, without concentration overpotential. Here q is the exchange current density, a and m the cathodic and anodic transfer coefficients, j the cathodic current density, η the cathodic overpotential, and u = Fη/RT.

The resistance b is inferred from z, the ratio of the potential's amplitude at height H to δ. With k = κ, l = L and p = πH/L, it is bs = z/cosh(p) − l·tanh(p)/(π·k). Finally, ss = l·tanh(p)/(π·k·bs).
-/

open Real

namespace NickelPlatingKineticsFromWagnerNumbers

/-- At equilibrium, u = 0, the derivative of the Butler–Volmer current density with respect to the scaled overpotential u is (a + m)·q, the sum of the transfer coefficients times the exchange current density. -/
theorem butler_volmer_slope_at_equilibrium (q a m : ℝ) (hq : 0 < q) (ha : 0 < a) (hm : 0 < m) :
    deriv (fun u ↦ q * (exp (a * u) - exp ((-m) * u))) 0 = (a + m) * q := by
  have hder : HasDerivAt (fun u ↦ q * (exp (a * u) - exp ((-m) * u))) _ 0 :=
    (((hasDerivAt_id' _).const_mul a).exp.fun_sub ((hasDerivAt_id' _).const_mul (-m)).exp).const_mul q
  rw [hder.deriv]
  simp
  ring

/-- The derivative of the scaled Tafel overpotential ln(j/q)/a with respect to the current density j is 1/(a·j), independent of the exchange current density. -/
theorem tafel_overpotential_derivative (q a j : ℝ) (hq : 0 < q) (ha : 0 < a) (hj : 0 < j) :
    deriv (fun j ↦ log (j / q) / a) j = 1 / (a * j) := by
  have hder : HasDerivAt (fun j ↦ log (j / q) / a) _ j :=
    (((hasDerivAt_id' _).div_const q).log (by positivity)).div_const a
  rw [hder.deriv]
  field_simp

/-- At the panel, Y = 0, the scaled potential satisfies the linearized kinetic boundary condition f = w·∂f/∂Y for X > 0. -/
theorem potential_satisfies_panel_condition (X w : ℝ) (hX : 0 < X) (hw : 0 < w) :
    cos (π * X) * (w * cosh (π * 0) + sinh (π * 0) / π) = w * deriv (fun Y ↦ cos (π * X) * (w * cosh (π * Y) + sinh (π * Y) / π)) 0 := by
  have hder : HasDerivAt (fun Y ↦ cos (π * X) * (w * cosh (π * Y) + sinh (π * Y) / π)) _ 0 :=
    ((((hasDerivAt_id' _).const_mul π).cosh.const_mul w).fun_add (((hasDerivAt_id' _).const_mul π).sinh.div_const π)).const_mul (cos (π * X))
  rw [hder.deriv]
  simp
  ring

/-- At the panel, Y = 0, the normal derivative ∂f/∂Y, which is the current-density perturbation in units of δ, equals cos(πX) for X > 0. -/
theorem normal_gradient_at_panel_eq_cos (X w : ℝ) (hX : 0 < X) (hw : 0 < w) :
    deriv (fun Y ↦ cos (π * X) * (w * cosh (π * Y) + sinh (π * Y) / π)) 0 = cos (π * X) := by
  have hder : HasDerivAt (fun Y ↦ cos (π * X) * (w * cosh (π * Y) + sinh (π * Y) / π)) _ 0 :=
    ((((hasDerivAt_id' _).const_mul π).cosh.const_mul w).fun_add (((hasDerivAt_id' _).const_mul π).sinh.div_const π)).const_mul (cos (π * X))
  rw [hder.deriv]
  norm_num

/-- At the wall X = 0, the scaled potential satisfies the insulating condition ∂f/∂X = 0 at every height Y > 0. -/
theorem normal_gradient_vanishes_at_left_wall (Y w : ℝ) (hY : 0 < Y) (hw : 0 < w) :
    deriv (fun X ↦ cos (π * X) * (w * cosh (π * Y) + sinh (π * Y) / π)) 0 = 0 := by
  have hder : HasDerivAt (fun X ↦ cos (π * X) * (w * cosh (π * Y) + sinh (π * Y) / π)) _ 0 :=
    ((hasDerivAt_id' _).const_mul π).cos.mul_const (w * cosh (π * Y) + sinh (π * Y) / π)
  rw [hder.deriv]
  norm_num

/-- At the wall X = 1, the scaled potential satisfies the insulating condition ∂f/∂X = 0 at every height Y > 0. -/
theorem normal_gradient_vanishes_at_right_wall (Y w : ℝ) (hY : 0 < Y) (hw : 0 < w) :
    deriv (fun X ↦ cos (π * X) * (w * cosh (π * Y) + sinh (π * Y) / π)) 1 = 0 := by
  have hder : HasDerivAt (fun X ↦ cos (π * X) * (w * cosh (π * Y) + sinh (π * Y) / π)) _ 1 :=
    ((hasDerivAt_id' _).const_mul π).cos.mul_const (w * cosh (π * Y) + sinh (π * Y) / π)
  rw [hder.deriv]
  norm_num

/-- The relative sensitivity (z/bs)·∂bs/∂z of the inferred polarization resistance to the amplitude ratio z, at fixed conductivity and geometry, is 1 + ss. -/
theorem resistance_relative_sensitivity_to_amplitude_ratio (z k l p bs ss : ℝ) (hz : 0 < z) (hk : 0 < k) (hl : 0 < l) (hp : 0 < p)
    (hne : π * k * bs ≠ 0) (hne1 : bs ≠ 0) (ebs : bs = z / cosh p - l * tanh p / (π * k))
    (ess : ss = tanh p * l / (π * k * bs)) :
    z * deriv (fun z ↦ z / cosh p - l * tanh p / (π * k)) z / bs = 1 + ss := by
  subst ess ebs
  have hder : HasDerivAt (fun z ↦ z / cosh p - l * tanh p / (π * k)) _ z :=
    ((hasDerivAt_id' _).div_const (cosh p)).sub_const (l * tanh p / (π * k))
  rw [hder.deriv]
  grind

/-- The relative sensitivity (k/bs)·∂bs/∂k of the inferred polarization resistance to the conductivity k, at fixed amplitude ratio and geometry, is ss. -/
theorem resistance_relative_sensitivity_to_conductivity (z k l p bs ss : ℝ) (hz : 0 < z) (hk : 0 < k) (hl : 0 < l) (hp : 0 < p)
    (hne : π * k * bs ≠ 0) (hne1 : bs ≠ 0) (ebs : bs = z / cosh p - l * tanh p / (π * k))
    (ess : ss = tanh p * l / (π * k * bs)) :
    k * deriv (fun k ↦ z / cosh p - l * tanh p / (π * k)) k / bs = ss := by
  subst ess ebs
  have hder : HasDerivAt (fun k ↦ z / cosh p - l * tanh p / (π * k)) _ k :=
    ((hasDerivAt_const _ (l * tanh p)).fun_div ((hasDerivAt_id' _).const_mul π) (by positivity)).const_sub (z / cosh p)
  rw [hder.deriv]
  field_simp
  ring

end NickelPlatingKineticsFromWagnerNumbers
